import Mathlib

/-!
# The commutator function of the free electromagnetic field and the retarded field of a magnetic dipole

In vacuum, the commutators of the electric and magnetic fields at two points are derivatives of one function. With r the distance between the points, s the time difference multiplied by c, and a convergence factor exp(−eta·k) on modes of wavenumber k (eta > 0 is a length), this function is

D = [eta/((r − s)² + eta²) − eta/((r + s)² + eta²)]/(4π²r).

Dn denotes its value at r and s.

A small current loop is modelled as a point magnetic dipole with prescribed moment m(t). For eta → 0⁺, linear response gives the field change on its axis at distance r as δB = −(2μ₀/r) ∂/∂r [m(t − r/c)/(4πr)]. These expressions are taken as premises. The last theorem uses the example m(t) = exp(g·s), with unit amplitude, s = ct and g > 0 the growth rate divided by c.
-/

open Real

namespace TheCommutatorFunctionOfTheFree

/-- At equal times, s = 0, the regularised commutator function D is zero at every distance r > 0. -/
theorem commutator_function_vanishes_at_equal_times (r eta : ℝ) (hr : 0 < r) (heta : 0 < eta) (hne : (r - 0) ^ 2 + eta ^ 2 ≠ 0)
    (hne1 : (r + 0) ^ 2 + eta ^ 2 ≠ 0) :
    (eta / ((r - 0) ^ 2 + eta ^ 2) - eta / ((r + 0) ^ 2 + eta ^ 2)) / (4 * π ^ 2 * r) = 0 := by
  ring

/-- At equal times and r > 0, the derivative of the regularised commutator function D with respect to s is eta/(π²(r² + eta²)²). -/
theorem commutator_function_time_derivative_at_equal_times (r eta : ℝ) (hr : 0 < r) (heta : 0 < eta) (hne : (r - 0) ^ 2 + eta ^ 2 ≠ 0)
    (hne1 : (r + 0) ^ 2 + eta ^ 2 ≠ 0) :
    deriv (fun s ↦ (eta / ((r - s) ^ 2 + eta ^ 2) - eta / ((r + s) ^ 2 + eta ^ 2)) / (4 * π ^ 2 * r)) 0 = eta / (π ^ 2 * (r ^ 2 + eta ^ 2) ^ 2) := by
  have hder : HasDerivAt (fun s ↦ (eta / ((r - s) ^ 2 + eta ^ 2) - eta / ((r + s) ^ 2 + eta ^ 2)) / (4 * π ^ 2 * r)) _ 0 :=
    (((hasDerivAt_const _ eta).fun_div ((((hasDerivAt_id' _).const_sub r).fun_pow 2).add_const (eta ^ 2)) (by positivity)).fun_sub ((hasDerivAt_const _ eta).fun_div ((((hasDerivAt_id' _).const_add r).fun_pow 2).add_const (eta ^ 2)) (by positivity))).div_const (4 * π ^ 2 * r)
  rw [hder.deriv]
  field_simp
  ring

/-- For r > 0 and s > 0, the function [arctan((s − r)/eta) − arctan((s + r)/eta) + 2 arctan(r/eta)]/(4π²r) has as its derivative with respect to s the regularised commutator function Dn. -/
theorem commutator_function_antiderivative_in_time (r s eta Dn : ℝ) (hr : 0 < r) (hs : 0 < s) (heta : 0 < eta)
    (hne : (r - s) ^ 2 + eta ^ 2 ≠ 0)
    (eDn : Dn = (eta / ((r - s) ^ 2 + eta ^ 2) - eta / ((r + s) ^ 2 + eta ^ 2)) / (4 * π ^ 2 * r)) :
    deriv (fun s ↦ (arctan ((s - r) / eta) - arctan ((s + r) / eta) + 2 * arctan (r / eta)) / (4 * π ^ 2 * r)) s = Dn := by
  subst eDn
  have hder : HasDerivAt (fun s ↦ (arctan ((s - r) / eta) - arctan ((s + r) / eta) + 2 * arctan (r / eta)) / (4 * π ^ 2 * r)) _ s :=
    (((((hasDerivAt_id' _).sub_const r).div_const eta).arctan.fun_sub (((hasDerivAt_id' _).add_const r).div_const eta).arctan).add_const (2 * arctan (r / eta))).div_const (4 * π ^ 2 * r)
  rw [hder.deriv]
  field_simp
  ring

/-- For the retarded moment m = exp(g(s − r)) with r, s and g positive, the axial field δB/μ₀ = −(2/r) ∂/∂r [m/(4πr)] equals (m/r³ + g·m/r²)/(2π). -/
theorem retarded_axial_field_of_exponentially_growing_dipole (r s g : ℝ) (hr : 0 < r) (hs : 0 < s) (hg : 0 < g) :
    (-2) * deriv (fun r ↦ exp (g * (s - r)) / (4 * π * r)) r / r = (exp (g * (s - r)) / r ^ 3 + g * exp (g * (s - r)) / r ^ 2) / (2 * π) := by
  have hder : HasDerivAt (fun r ↦ exp (g * (s - r)) / (4 * π * r)) _ r :=
    (((hasDerivAt_id' _).const_sub s).const_mul g).exp.fun_div ((hasDerivAt_id' _).const_mul (4 * π)) (by positivity)
  rw [hder.deriv]
  field_simp
  ring

end TheCommutatorFunctionOfTheFree
